import Mathlib

/-!
# Donor electron in a ²⁹Si spin bath: level populations and the variance bound

A phosphorus donor electron, driven at Rabi frequency f_R, couples to N ²⁹Si nuclear spins that never flip. In both theorems m = 2^N is the number of nuclear configurations. Configuration j gives the electron detuning Δ_j, with cos θ_j = Δ_j/√(f_R² + Δ_j²). Initially the electron points along +z and every nucleus along +x, so the energy eigenstates have populations (1 ± cos θ_j)/(2m). Their squares sum to the inverse effective dimension 1/d_eff, which bounds the time variance of each electron polarisation component if the energy gaps are non-degenerate.

In the first theorem x is cos θ_j for one configuration. In the second, x is the mean of cos²θ_j over configurations at zero drive detuning, where precession frequencies coincide in pairs. There the time variance of σ_y, (1 − x)/m, and 1/d_eff = (1 + x)/(2m) are taken as given.
-/

open Real

namespace DonorElectronInASiSpin

/-- For a nuclear configuration with x = cos θ_j > 0, the squares of the two populations (1 + x)/(2m) and (1 − x)/(2m) add up to (1 + x²)/(2m²). -/
theorem sum_of_squared_populations_in_one_configuration (m x : ℝ) (hm : 0 < m) (hx : 0 < x) :
    ((1 + x) / (2 * m)) ^ 2 + ((1 - x) / (2 * m)) ^ 2 = (1 + x ^ 2) / (2 * m ^ 2) := by
  ring

/-- With x > 0 the mean of cos²θ_j at zero drive detuning, the time variance (1 − x)/m of σ_y minus the inverse effective dimension (1 + x)/(2m) equals (1 − 3x)/(2m). -/
theorem variance_minus_inverse_effective_dimension_at_zero_detuning (m x : ℝ) (hm : 0 < m) (hx : 0 < x) :
    (1 - x) / m - (1 + x) / (2 * m) = (1 - 3 * x) / (2 * m) := by
  ring

end DonorElectronInASiSpin
